import Mathlib

/-!
# Precursor infiltration with a sharp reaction front and concentration-dependent diffusivity

A precursor diffuses into a resist film from a surface held at the constant mobile concentration Cs. Reactive sites of number density N each capture one molecule, instantly and irreversibly, so a sharp front separates filled from free sites and the mobile concentration C vanishes there. x is the depth below the surface and t the time since exposure began.

Two diffusivities occur. The first is D(C) = k·(N/Cs + C/Cs − C²/(2Cs²)) with a constant k > 0; it goes with the front depth Xl = √(2kt) and the linear profile C = Cs·(1 − x/√(2kt)). The second is D(C) = D0·exp(−b·C), where D0 is the diffusivity at vanishing concentration and b > 0 sets its decay with concentration. Its integral from C = 0 to Cs is D0·(1 − exp(−b·Cs))/b.
-/

open Real

namespace PrecursorInfiltrationWithASharpReaction

/-- At fixed depth x, the concentration given by the linear profile changes with time at the rate k·Cs·x/Xl³. -/
theorem linear_profile_time_derivative (x t k Cs Xl : ℝ) (hx : 0 < x) (ht : 0 < t) (hk : 0 < k) (hCs : 0 < Cs)
    (eXl : Xl = √(2 * k * t)) :
    deriv (fun t ↦ Cs * (1 - x / √(2 * k * t))) t = k * Cs * x / Xl ^ 3 := by
  subst eXl
  have hder : HasDerivAt (fun t ↦ Cs * (1 - x / √(2 * k * t))) _ t :=
    (((hasDerivAt_const _ x).fun_div (((hasDerivAt_id' _).const_mul (2 * k)).sqrt (by positivity)) (by positivity)).const_sub 1).const_mul Cs
  rw [hder.deriv]
  ring

/-- For the linear profile and the first diffusivity, the site density times the front velocity equals the diffusive flux of mobile precursor at the front. -/
theorem linear_profile_satisfies_front_balance (t k N Cs Xl : ℝ) (ht : 0 < t) (hk : 0 < k) (hN : 0 < N) (hCs : 0 < Cs)
    (eXl : Xl = √(2 * k * t)) :
    N * deriv (fun t ↦ √(2 * k * t)) t = -(k * (N / Cs + Cs * (1 - Xl / √(2 * k * t)) / Cs - (Cs * (1 - Xl / √(2 * k * t))) ^ 2 / (2 * Cs ^ 2)) * deriv (fun x ↦ Cs * (1 - x / √(2 * k * t))) Xl) := by
  subst eXl
  have hder1 : HasDerivAt (fun t ↦ √(2 * k * t)) _ t :=
    ((hasDerivAt_id' _).const_mul (2 * k)).sqrt (by positivity)
  have hder2 : HasDerivAt (fun x ↦ Cs * (1 - x / √(2 * k * t))) _ (√(2 * k * t)) :=
    (((hasDerivAt_id' _).div_const (√(2 * k * t))).const_sub 1).const_mul Cs
  rw [hder1.deriv, hder2.deriv]
  field_simp
  ring

/-- For the exponential law, the derivative of the integrated diffusivity with respect to the surface concentration Cs is the diffusivity at that concentration, D0·exp(−b·Cs). -/
theorem deriv_exponential_diffusivity_integral (Cs D0 b : ℝ) (hCs : 0 < Cs) (hD0 : 0 < D0) (hb : 0 < b) :
    deriv (fun Cs ↦ D0 * (1 - exp ((-b) * Cs)) / b) Cs = D0 * exp ((-b) * Cs) := by
  have hder : HasDerivAt (fun Cs ↦ D0 * (1 - exp ((-b) * Cs)) / b) _ Cs :=
    ((((hasDerivAt_id' _).const_mul (-b)).exp.const_sub 1).const_mul D0).div_const b
  rw [hder.deriv]
  field_simp

end PrecursorInfiltrationWithASharpReaction
